import Mathlib

/-!
# Two-phonon spin–lattice relaxation through a local mode, compared with the Orbach process

The electron spin of a hydrogen atom at a cubic site in CaF₂ relaxes by absorbing one quantum and emitting another within a harmonic local mode of angular frequency Ω and half-width w. The quanta differ by the Larmor frequency ωₛ < 2w. For weak coupling and a narrow mode, this Raman rate 1/T₁ is proportional to n(n+1), with n the Bose occupation; the Orbach rate through a level at ħΩ is proportional to n. These rate laws are taken as given.

At temperature T, x = ħΩ/(k_BT) and nx = 1/(eˣ−1). In the detailed-balance identity, instead, x = ħω/(k_BT) and y = ħ(ω+ωₛ)/(k_BT) belong to the two quanta, with occupations nx and ny. Finally, sv = ωₛ/w and Js = wJ, where J = ∫ρ(ω)ρ(ω+ωₛ)dω is the overlap of the normalised parabolic line shape ρ with its shifted copy.
-/

open Real

namespace TwoPhononSpinLatticeRelaxationThrough

/-- The Bose factor ny(nx+1) for absorbing a quantum of reduced energy y and emitting one of reduced energy x equals e^(x−y) times the factor nx(ny+1) for the reverse process. -/
theorem raman_bose_factors_detailed_balance (x y nx ny : ℝ) (hx : 0 < x) (hy : 0 < y) (hne : exp x - 1 ≠ 0) (hne1 : exp y - 1 ≠ 0)
    (enx : nx = 1 / (exp x - 1)) (eny : ny = 1 / (exp y - 1)) :
    ny * (nx + 1) = exp (x - y) * nx * (ny + 1) := by
  subst eny enx
  simp only [Real.exp_add, Real.exp_sub, Real.exp_neg]
  field_simp
  ring

/-- For the Bose occupation n = 1/(eˣ−1), the Raman temperature factor n(n+1) equals eˣ/(eˣ−1)². -/
theorem raman_factor_closed_form (x nx : ℝ) (hx : 0 < x) (hne : exp x - 1 ≠ 0) (hne1 : (exp x - 1) ^ 2 ≠ 0)
    (enx : nx = 1 / (exp x - 1)) :
    nx * (nx + 1) = exp x / (exp x - 1) ^ 2 := by
  subst enx
  field_simp
  ring

/-- With s = ωₛ/w, the expression (3/20)(1−s/2)³[5(1+s/2)² − (1−s/2)²] for the dimensionless overlap wJ of the parabolic line equals (3/160)(2−s)³(s²+6s+4). -/
theorem parabolic_overlap_expression_factored (sv Js : ℝ) (hsv : 0 < sv) (eJs : Js = 3 / 160 * (2 - sv) ^ 3 * (sv ^ 2 + 6 * sv + 4)) :
    3 / 20 * (1 - sv / 2) ^ 3 * (5 * (1 + sv / 2) ^ 2 - (1 - sv / 2) ^ 2) = Js := by
  subst eJs
  ring

/-- The Raman temperature factor n(n+1) equals −dn/dx, where n = 1/(eˣ−1) is the Bose occupation. -/
theorem raman_factor_eq_neg_deriv_bose_occupation (x nx : ℝ) (hx : 0 < x) (hne : exp x - 1 ≠ 0) (enx : nx = 1 / (exp x - 1)) :
    -deriv (fun x ↦ 1 / (exp x - 1)) x = nx * (nx + 1) := by
  subst enx
  have hder : HasDerivAt (fun x ↦ 1 / (exp x - 1)) _ x :=
    (hasDerivAt_const _ 1).fun_div ((hasDerivAt_id' _).exp.sub_const 1) hne
  rw [hder.deriv]
  field_simp
  ring

/-- The local temperature exponent of the Orbach rate, written as −x·d(ln n)/dx with n = 1/(eˣ−1), equals x/(1−e⁻ˣ). -/
theorem orbach_local_temperature_exponent (x : ℝ) (hx : 0 < x) (hne : exp x - 1 ≠ 0) (hne1 : 1 - exp (-x) ≠ 0) :
    (-x) * deriv (fun x ↦ log (1 / (exp x - 1))) x = x / (1 - exp (-x)) := by
  have hder : HasDerivAt (fun x ↦ log (1 / (exp x - 1))) _ x :=
    ((hasDerivAt_const _ 1).fun_div ((hasDerivAt_id' _).exp.sub_const 1) hne).log (by positivity)
  rw [hder.deriv]
  simp only [Real.exp_add, Real.exp_sub, Real.exp_neg]
  field_simp
  ring

end TwoPhononSpinLatticeRelaxationThrough
